import Mathlib

/-!
# Axial displacement in free-molecular flight between parallel walls

Gas molecules fly between two parallel, unlimited walls without colliding with one another, and each wall re-emits them by the cosine law. The spacing of the walls is w. The displacement along one chosen axis parallel to the walls, from the point of emission on one wall to the landing point on the other, has the probability density w² / (2(√(s² + w²))³) at the value s. The probability that this displacement exceeds s is (1 − s/√(s² + w²))/2, called the tail probability here. Its integral from s to infinity is (√(s² + w²) − s)/2, a length called the integrated tail. Both s and w are positive.
-/

open Real

namespace AxialDisplacementInFreeMolecularFlight

/-- The negative derivative of the tail probability with respect to the axial displacement s is the landing density at s. -/
theorem neg_deriv_tail_probability_eq_landing_density (s w : ℝ) (hs : 0 < s) (hw : 0 < w) :
    -deriv (fun s ↦ (1 - s / √(s ^ 2 + w ^ 2)) / 2) s = w ^ 2 / (2 * (√(s ^ 2 + w ^ 2)) ^ 3) := by
  have hder : HasDerivAt (fun s ↦ (1 - s / √(s ^ 2 + w ^ 2)) / 2) _ s :=
    (((hasDerivAt_id' _).fun_div ((((hasDerivAt_id' _).fun_pow 2).add_const (w ^ 2)).sqrt (by positivity)) (by positivity)).const_sub 1).div_const 2
  rw [hder.deriv]
  field_simp
  rw [Real.sq_sqrt (by positivity)]
  ring

/-- The negative derivative of the integrated tail with respect to the axial displacement s is the tail probability at s. -/
theorem neg_deriv_integrated_tail_eq_tail_probability (s w : ℝ) (hs : 0 < s) (hw : 0 < w) :
    -deriv (fun s ↦ (√(s ^ 2 + w ^ 2) - s) / 2) s = (1 - s / √(s ^ 2 + w ^ 2)) / 2 := by
  have hder : HasDerivAt (fun s ↦ (√(s ^ 2 + w ^ 2) - s) / 2) _ s :=
    (((((hasDerivAt_id' _).fun_pow 2).add_const (w ^ 2)).sqrt (by positivity)).fun_sub (hasDerivAt_id' _)).div_const 2
  rw [hder.deriv]
  ring

end AxialDisplacementInFreeMolecularFlight
